import Mathlib

/-!
# Charge response of carriers and donors in semiconductor screening

Mobile carriers in a semiconductor screen an electrostatic potential φ in thermal equilibrium at fixed temperature T. Carriers are non-degenerate (Boltzmann statistics), and the undisturbed bulk is neutral. kT is the thermal energy, e > 0 the elementary charge and u = eφ/kT. A species has charge number z. n0 is its bulk density, or that of the electrons where holes with bulk density p0 are also present; the dopants there have the fixed net charge density e(n0 − p0). In the derivative by chemical potential, x is the chemical potential measured from the band edge and n0 the effective density of states. For a state at energy E and Fermi level E_F, a = exp((E_F − E)/kT). For donors, Nd is their total density, ndp the ionised density, g the degeneracy factor and x the Fermi level minus the donor level.
-/

open Real

namespace ChargeResponseOfCarriersAndDonors

/-- At zero potential, the charge density of a Boltzmann species, in units of e, has the derivative −z²·n0 with respect to u. -/
theorem deriv_species_charge_at_zero_potential (n0 z : ℝ) (hn0 : 0 < n0) :
    deriv (fun u ↦ z * n0 * exp ((-z) * u)) 0 = (-z ^ 2) * n0 := by
  have hder : HasDerivAt (fun u ↦ z * n0 * exp ((-z) * u)) _ 0 :=
    ((hasDerivAt_id' _).const_mul (-z)).exp.const_mul (z * n0)
  rw [hder.deriv]
  simp
  ring

/-- The derivative of a Boltzmann carrier density with respect to its chemical potential is the density divided by kT. -/
theorem deriv_boltzmann_density_by_chemical_potential (n0 kT x : ℝ) (hn0 : 0 < n0) (hkT : 0 < kT) :
    deriv (fun x ↦ n0 * exp (x / kT)) x = n0 * exp (x / kT) / kT := by
  have hder : HasDerivAt (fun x ↦ n0 * exp (x / kT)) _ x :=
    ((hasDerivAt_id' _).div_const kT).exp.const_mul n0
  rw [hder.deriv]
  ring

/-- The Boltzmann form of the derivative of the Fermi occupation with respect to E_F is too large by the fraction 1 − 1/(1 + a)² of itself. The bound 2a minus this fraction equals a²(3 + 2a)/(1 + a)². -/
theorem boltzmann_slope_error_bound_margin (a : ℝ) (ha : 0 < a) :
    2 * a - (1 - 1 / (1 + a) ^ 2) = a ^ 2 * (3 + 2 * a) / (1 + a) ^ 2 := by
  field_simp
  ring

/-- At zero potential, the total charge density of electrons, holes and fixed dopants, in units of e, has the derivative −(n0 + p0) with respect to u. -/
theorem deriv_electron_hole_charge_at_zero_potential (n0 p0 : ℝ) (hn0 : 0 < n0) (hp0 : 0 < p0) :
    deriv (fun u ↦ p0 * exp (-u) - n0 * exp u + n0 - p0) 0 = -(n0 + p0) := by
  have hder : HasDerivAt (fun u ↦ p0 * exp (-u) - n0 * exp u + n0 - p0) _ 0 :=
    ((((hasDerivAt_id' _).fun_neg.exp.const_mul p0).fun_sub ((hasDerivAt_id' _).exp.const_mul n0)).add_const n0).sub_const p0
  rw [hder.deriv]
  simp
  ring

/-- The derivative of the ionised donor density with respect to the Fermi level, measured from the donor level, is −ndp·(1 − ndp/Nd)/kT. -/
theorem deriv_ionised_donor_density_by_fermi_level (g kT Nd x ndp : ℝ) (hg : 0 < g) (hkT : 0 < kT) (hNd : 0 < Nd)
    (endp : ndp = Nd / (1 + g * exp (x / kT))) :
    deriv (fun x ↦ Nd / (1 + g * exp (x / kT))) x = (-ndp) * (1 - ndp / Nd) / kT := by
  subst endp
  have hder : HasDerivAt (fun x ↦ Nd / (1 + g * exp (x / kT))) _ x :=
    (hasDerivAt_const _ Nd).fun_div ((((hasDerivAt_id' _).div_const kT).exp.const_mul g).const_add 1) (by positivity)
  rw [hder.deriv]
  field_simp
  ring

end ChargeResponseOfCarriersAndDonors
